import Mathlib

/-!
# Buckling of a surface dimer: energy balance and electronic softening

A Ge(100) dimer is modelled by two electrons in two orthonormal dangling-bond orbitals on atoms A and B. With x the height of A minus that of B, the site energies are −Ls·x on A and +Ls·x on B, the hopping element is the constant −ts, and the elastic energy is Kx²/2 (Ls, ts, K > 0). The dimensionless coupling is gs = 2Ls²/(K·ts). Without electron repulsion the dimer buckles for gs > 1. Relative to the level dimer, the site, hopping and elastic energies at the minimum then change by −2ts(gs − 1/gs), 2ts(1 − 1/gs) and ts(gs − 1/gs).

With an energy Us for double occupation of either orbital, second-order perturbation theory gives the total energy's curvature at x = 0 as K − Kₑ, where Kₑ = 8Ls²(R − Us)/(R(R + Us)) and R = √(Us² + 16ts²). The theorems are algebraic identities for these expressions, which are taken as given.
-/

open Real

namespace BucklingOfASurfaceDimerEnergy

/-- For positive ts and gs, the expressions for the changes in site, hopping and elastic energy add up to −ts(gs − 1)²/gs. For gs > 1 this is minus the buckling energy of the dimer without repulsion. -/
theorem site_hopping_elastic_changes_sum_to_neg_buckling_energy (ts gs : ℝ) (hts : 0 < ts) (hgs : 0 < gs) :
    (-2) * ts * (gs - 1 / gs) + 2 * ts * (1 - 1 / gs) + ts * (gs - 1 / gs) = (-ts) * (gs - 1) ^ 2 / gs := by
  field_simp
  ring

/-- For positive ts, Ls and Us, the electronic softening Kₑ = 8Ls²(R − Us)/(R(R + Us)) of the level dimer equals 128Ls²ts²/(R(R + Us)²), where R = √(Us² + 16ts²). -/
theorem two_forms_of_electronic_softening_with_repulsion_agree (ts Ls Us : ℝ) (hts : 0 < ts) (hLs : 0 < Ls) (hUs : 0 < Us) :
    8 * Ls ^ 2 * (√(Us ^ 2 + 16 * ts ^ 2) - Us) / (√(Us ^ 2 + 16 * ts ^ 2) * (√(Us ^ 2 + 16 * ts ^ 2) + Us)) = 128 * Ls ^ 2 * ts ^ 2 / (√(Us ^ 2 + 16 * ts ^ 2) * (√(Us ^ 2 + 16 * ts ^ 2) + Us) ^ 2) := by
  grind

end BucklingOfASurfaceDimerEnergy
